import Mathlib

/-!
# Sulfur on Ge(001): electron count and a four-state site model

A diamond or zincblende crystal ends on a (001) plane of valence cv above a plane of valence 8−cv; each substrate atom shares its valence electrons equally among four hybrids. In a full, neutral layer, every site (two facing outward hybrids) holds one top atom of valence v; a fraction x of these form dimers, the rest simple bridges.

For S on Ge(001), a model gives each site a grand energy g: −2·e1−y (state B, Ge–S–Ge), −2·e1−e3−2·y (P, Ge–S–S–Ge), −e2 (D, Ge–Ge) or 0 (O, open). Here e1, e2, e3 are the Ge–S, Ge–Ge, S–S bond energies and y is the sulfur chemical potential. Adjacent sites in a row cannot both be D. With Boltzmann weights exp(−g/(k_B·T)) at temperature T, z is the weight of D and Aw the summed weight of B, P and O.
-/

open Real

namespace SulfurOnGeElectronCountAnd

/-- A bond between the outermost substrate plane and the plane beneath receives cv/4 electrons from one atom and (8 − cv)/4 from the other, two in total. -/
theorem substrate_back_bond_receives_two_electrons (cv : ℝ) (hcv : 0 < cv) :
    cv / 4 + (8 - cv) / 4 = 2 := by
  ring

/-- In a full layer, the supply of v + 2·cv/4 electrons per site minus the mean demand (8 for a simple bridge, 7 for a dimer atom) equals x − (8 − v − cv/2). -/
theorem electron_excess_per_site_of_full_layer (v cv x : ℝ) (hv : 0 < v) (hcv : 0 < cv) (hx : 0 < x) :
    v + 2 * cv / 4 - ((1 - x) * (2 * 2 + 2 * 2) + x * (2 * 2 + 2 + 2 / 2)) = x - (8 - v - cv / 2) := by
  ring

/-- Twice the difference in grand energy per site between the alternating row PDPD… and the full bridge row BBBB… equals 2·e1 − e2 − e3, whatever the chemical potential y. -/
theorem twice_grand_energy_difference_of_pd_row_and_bridge_row (e1 e2 e3 y : ℝ) (he1 : 0 < e1) (he2 : 0 < e2) (he3 : 0 < e3) :
    2 * (((-2) * e1 - e3 - 2 * y + (-e2)) / 2 - ((-2) * e1 - y)) = 2 * e1 - e2 - e3 := by
  ring

/-- For positive weights z and Aw, the factor r = √(1 + 4z/Aw), which appears in the partition sum of a row, satisfies z·∂r/∂z = (r² − 1)/(2r) at fixed Aw. -/
theorem weight_times_derivative_of_root_factor (z Aw : ℝ) (hz : 0 < z) (hAw : 0 < Aw) :
    z * deriv (fun z ↦ √(1 + 4 * z / Aw)) z = (1 + 4 * z / Aw - 1) / (2 * √(1 + 4 * z / Aw)) := by
  have hder : HasDerivAt (fun z ↦ √(1 + 4 * z / Aw)) _ z :=
    ((((hasDerivAt_id' _).const_mul 4).div_const Aw).const_add 1).sqrt (by positivity)
  rw [hder.deriv]
  ring

end SulfurOnGeElectronCountAnd
